import Mathlib

/-!
# Rigid cleavage of a diamond-structure crystal along the (111) shuffle plane

A crystal of diamond structure, such as silicon, is cut along a (111) shuffle plane, the wide gap between neighbouring double layers. The two halves stay rigid and are moved apart along the plane normal by the opening x, measured from equilibrium. The energy per unit area of the cut, counted from the fully separated halves, is assumed to follow the universal binding energy relation −2G(1 + x/L)exp(−x/L). Here G is the surface energy, half the work of rigid separation per unit area, and L is the length that sets the scale of the opening. The traction is the derivative of this energy with respect to x, positive in tension. The cubic lattice parameter is b; the shuffle gap has the width √3·b/4, and the double layers repeat at the distance b/√3 along [111].
-/

open Real

namespace RigidCleavageOfADiamondStructure

/-- For the universal binding energy relation, the derivative of the energy per unit area with respect to the opening x is the traction (2Gx/L²)exp(−x/L). -/
theorem traction_from_binding_energy (x G L : ℝ) (hx : 0 < x) (hG : 0 < G) (hL : 0 < L) :
    deriv (fun x ↦ (-2) * G * (1 + x / L) * exp ((-x) / L)) x = 2 * G * x / L ^ 2 * exp ((-x) / L) := by
  have hder : HasDerivAt (fun x ↦ (-2) * G * (1 + x / L) * exp ((-x) / L)) _ x :=
    ((((hasDerivAt_id' _).div_const L).const_add 1).const_mul ((-2) * G)).fun_mul ((hasDerivAt_id' _).fun_neg.div_const L).exp
  rw [hder.deriv]
  ring

/-- The width of the shuffle gap is three quarters of the repeat distance of the double layers along [111]. -/
theorem shuffle_gap_to_repeat_distance_ratio (b : ℝ) (hb : 0 < b) :
    √3 * b / 4 / (b / √3) = 3 / 4 := by
  grind

end RigidCleavageOfADiamondStructure
